import Mathlib

/-!
# Silicon and germanium balances in the oxidation of a silicon-germanium film

A flat silicon-germanium film is oxidised. Silicon leaves the film by oxidation alone, all germanium stays in the film, and the lateral area is constant. Silicon and germanium atoms take up equal volumes, so the number of atoms per unit volume of film, p, does not depend on composition. The germanium fraction, counted as germanium atoms over all atoms in the film, is a before oxidation and has the mean value b afterwards. L is the film thickness before oxidation. Since the germanium is conserved, the film thickness afterwards is a·L/b, and L − a·L/b is the thickness lost. All amounts are numbers of atoms per unit area.
-/

open Real

namespace SiliconAndGermaniumBalancesInThe

/-- The silicon content of the film before oxidation minus that afterwards, per unit area, equals the atomic density of the film times the thickness lost. -/
theorem silicon_loss_eq_density_mul_thickness_loss (a b L p : ℝ) (ha : 0 < a) (hb : 0 < b) (hL : 0 < L) (hp : 0 < p) :
    p * (1 - a) * L - p * (1 - b) * a * L / b = p * (L - a * L / b) := by
  field_simp
  ring

/-- The germanium excess of the final film over an equally thick layer of the original film equals the germanium in a slab of the original film as thick as the thickness lost, both per unit area. -/
theorem germanium_excess_eq_germanium_in_original_slab (a b L p : ℝ) (ha : 0 < a) (hb : 0 < b) (hL : 0 < L) (hp : 0 < p) :
    p * (b - a) * (a * L / b) = p * a * (L - a * L / b) := by
  field_simp

end SiliconAndGermaniumBalancesInThe
